import Mathlib

/-!
# Stress on the outer face of a cooled die bonded to a carrier

A die (0 < z < h) is perfectly bonded to a carrier of thickness mr·h below it; nr is the carrier-to-die ratio of biaxial moduli. Initially flat and stress-free, the unloaded elastic pair is cooled, the carrier's thermal contraction strain exceeding the die's by e > 0. Linear plate theory applies away from edges; tension is positive. Strain, measured from the freely cooled die, is ε₀ + κz, with curvature κ. Zero net force and moment give aS = ε₀/e, kS = κh/e, and the die's mean stress meanS and outer-face stress topS (z = h), with common denominator Dsym; the theorems take these formulas as hypotheses. wS is the die stress from a wrong attempt assuming one uniform strain. Stresses are in units of M_d·e, where M_d is the die's biaxial modulus. Kb and Gb are an isotropic carrier's bulk and shear moduli.
-/

open Real

namespace StressOnTheOuterFaceOf

/-- With one uniform strain in both layers and die stress wS = −nr·mr/(1 + nr·mr), the in-plane forces in die and carrier sum to zero. -/
theorem uniform_strain_attempt_balances_force (mr nr wS : ℝ) (hmr : 0 < mr) (hnr : 0 < nr) (ewS : wS = (-nr) * mr / (1 + nr * mr)) :
    wS + nr * mr * (wS + 1) = 0 := by
  subst ewS
  field_simp
  ring

/-- The common denominator Dsym can be written as (1 + nr·mr²)² + 4(1 + mr + mr²)·nr·mr. -/
theorem denominator_eq_square_plus_positive_term (mr nr Dsym : ℝ) (hmr : 0 < mr) (hnr : 0 < nr)
    (eDsym : Dsym = 1 + 4 * nr * mr + 6 * nr * mr ^ 2 + 4 * nr * mr ^ 3 + nr ^ 2 * mr ^ 4) :
    Dsym = (1 + nr * mr ^ 2) ^ 2 + 4 * (1 + mr + mr ^ 2) * nr * mr := by
  subst eDsym
  ring

/-- The sum of the two layers' bending moments, kS·(1 + nr·mr³)/12, equals the couple of their opposed in-plane forces, −meanS·(1 + mr)/2. Both are per unit width, in units of M_d·e·h². -/
theorem bending_moments_balance_force_couple (mr nr Dsym kS meanS : ℝ) (hmr : 0 < mr) (hnr : 0 < nr)
    (eDsym : Dsym = 1 + 4 * nr * mr + 6 * nr * mr ^ 2 + 4 * nr * mr ^ 3 + nr ^ 2 * mr ^ 4)
    (ekS : kS = 6 * nr * mr * (1 + mr) / Dsym)
    (emeanS : meanS = (-nr) * mr * (1 + nr * mr ^ 3) / Dsym) :
    kS * (1 + nr * mr ^ 3) / 12 = (-meanS) * (1 + mr) / 2 := by
  subst emeanS ekS eDsym
  ring

/-- The stress at the outer face equals the bending tension −meanS·3(1 + mr)/(1 + nr·mr³) minus the direct compression −meanS. -/
theorem outer_face_stress_eq_bending_minus_compression (mr nr Dsym meanS topS : ℝ) (hmr : 0 < mr) (hnr : 0 < nr)
    (eDsym : Dsym = 1 + 4 * nr * mr + 6 * nr * mr ^ 2 + 4 * nr * mr ^ 3 + nr ^ 2 * mr ^ 4)
    (emeanS : meanS = (-nr) * mr * (1 + nr * mr ^ 3) / Dsym)
    (etopS : topS = nr * mr * (2 + 3 * mr - nr * mr ^ 3) / Dsym) :
    (-meanS) * (3 * (1 + mr) / (1 + nr * mr ^ 3) - 1) = topS := by
  subst etopS emeanS eDsym
  field_simp
  ring

/-- The cubic mr³ − 3·mr − 2, whose vanishing marks a stress-free outer face when the biaxial moduli are equal, factors as (mr − 2)(mr + 1)². -/
theorem threshold_cubic_factors_for_equal_moduli (mr : ℝ) (hmr : 0 < mr) :
    mr ^ 3 - 3 * mr - 2 = (mr - 2) * (mr + 1) ^ 2 := by
  ring

/-- The depth below the outer face at which the die's linear stress profile reaches zero, 1 + aS/kS in units of h, equals (2 + 3·mr − nr·mr³)/(6(1 + mr)). -/
theorem depth_of_zero_stress_plane (mr nr Dsym aS kS : ℝ) (hmr : 0 < mr) (hnr : 0 < nr)
    (eDsym : Dsym = 1 + 4 * nr * mr + 6 * nr * mr ^ 2 + 4 * nr * mr ^ 3 + nr ^ 2 * mr ^ 4)
    (eaS : aS = (-nr) * mr * (4 + 3 * mr + nr * mr ^ 3) / Dsym)
    (ekS : kS = 6 * nr * mr * (1 + mr) / Dsym) :
    1 + aS / kS = (2 + 3 * mr - nr * mr ^ 3) / (6 * (1 + mr)) := by
  subst ekS eaS eDsym
  field_simp
  ring

/-- The outer-face stress with bending included, minus the stress of the uniform-strain attempt, equals 3·nr·mr·(1 + mr)(1 + nr·mr·(2 + mr))/((1 + nr·mr)·Dsym). -/
theorem uniform_strain_error_at_outer_face (mr nr Dsym topS wS : ℝ) (hmr : 0 < mr) (hnr : 0 < nr)
    (eDsym : Dsym = 1 + 4 * nr * mr + 6 * nr * mr ^ 2 + 4 * nr * mr ^ 3 + nr ^ 2 * mr ^ 4)
    (etopS : topS = nr * mr * (2 + 3 * mr - nr * mr ^ 3) / Dsym)
    (ewS : wS = (-nr) * mr / (1 + nr * mr)) :
    topS - wS = 3 * nr * mr * (1 + mr) * (1 + nr * mr * (2 + mr)) / ((1 + nr * mr) * Dsym) := by
  subst ewS etopS eDsym
  field_simp
  ring

/-- With the isotropic stiffnesses C₁₁ = Kb + 4·Gb/3 and C₁₂ = Kb − 2·Gb/3, the biaxial modulus C₁₁ + C₁₂ − 2·C₁₂²/C₁₁ equals 18·Kb·Gb/(3·Kb + 4·Gb). -/
theorem biaxial_modulus_from_bulk_and_shear_moduli (Kb Gb : ℝ) (hKb : 0 < Kb) (hGb : 0 < Gb) :
    Kb + 4 * Gb / 3 + (Kb - 2 * Gb / 3) - 2 * (Kb - 2 * Gb / 3) ^ 2 / (Kb + 4 * Gb / 3) = 18 * Kb * Gb / (3 * Kb + 4 * Gb) := by
  field_simp
  ring

end StressOnTheOuterFaceOf
